import Mathlib

/-!
# Spreading of a free Gaussian wave packet

A free nonrelativistic particle of mass M moves along a line for time t > 0; hb is ħ. Its initial Gaussian packet has centre xc, mean momentum pc and width w (the density's standard deviation); u = w². S2 is its squared width at time t, and tht = hb·t/(2M·w²) the reduced time. In folding the packet with the free propagator, x is the final position, y the starting point minus xc, dxi the distance coordinate x−xc−pc·t/M, and phs a y-independent phase. A general initial state has position and momentum standard deviations sx and spp and symmetrised position–momentum covariance Cv; Sgen is its squared width at time t. Multiplying the initial Gaussian by exp[−i·kap·(x−xc)²/(4w²)] gives a chirped packet, with squared width Sfoc at time t. The propagator, the formula for Sgen and the packets' initial moments are taken as given.
-/

open Real

namespace SpreadingOfAFreeGaussianWave

/-- The squared width w² + (ħt/(2Mw))² of the Gaussian packet equals w²(1 + tht²). -/
theorem squared_width_in_reduced_time (t M hb w S2 tht : ℝ) (ht : 0 < t) (hM : 0 < M) (hhb : 0 < hb) (hw : 0 < w)
    (eS2 : S2 = w ^ 2 + (hb * t / (2 * M * w)) ^ 2) (etht : tht = hb * t / (2 * M * w ^ 2)) :
    S2 = w ^ 2 * (1 + tht ^ 2) := by
  subst etht eS2
  field_simp

/-- The phase in the propagator's exponent plus the packet's phase pc·y/ħ equals M(dxi − y)²/(2ħt) plus the phase phs = pc(x − xc)/ħ − pc²t/(2Mħ), which does not contain y. -/
theorem propagator_and_packet_phases_separate_drift (t M hb x y xc pc dxi phs : ℝ) (ht : 0 < t) (hM : 0 < M) (hhb : 0 < hb)
    (edxi : dxi = x - xc - pc * t / M)
    (ephs : phs = pc * (x - xc) / hb - pc ^ 2 * t / (2 * M * hb)) :
    M * (x - xc - y) ^ 2 / (2 * hb * t) + pc * y / hb = M * (dxi - y) ^ 2 / (2 * hb * t) + phs := by
  subst ephs edxi
  field_simp
  ring

/-- The coefficient M/(2ħt) of the squared distance in the propagator's phase equals 1/(4w²·tht). -/
theorem propagator_phase_coefficient_in_reduced_time (t M hb w tht : ℝ) (ht : 0 < t) (hM : 0 < M) (hhb : 0 < hb) (hw : 0 < w)
    (etht : tht = hb * t / (2 * M * w ^ 2)) :
    M / (2 * hb * t) = 1 / (4 * w ^ 2 * tht) := by
  subst etht
  field_simp
  ring

/-- At fixed time t, the derivative of the squared width u + (ħt/(2M))²/u with respect to the initial variance u is 1 − (ħt/(2Mu))². -/
theorem deriv_squared_width_wrt_initial_variance (t M hb u : ℝ) (ht : 0 < t) (hM : 0 < M) (hhb : 0 < hb) (hu : 0 < u) :
    deriv (fun u ↦ u + (hb * t / (2 * M)) ^ 2 / u) u = 1 - (hb * t / (2 * M * u)) ^ 2 := by
  have hder : HasDerivAt (fun u ↦ u + (hb * t / (2 * M)) ^ 2 / u) _ u :=
    (hasDerivAt_id' _).fun_add ((hasDerivAt_const _ ((hb * t / (2 * M)) ^ 2)).fun_div (hasDerivAt_id' _) (by positivity))
  rw [hder.deriv]
  ring

/-- With position spread w, momentum spread ħ/(2w) and zero covariance, the general formula for the squared width gives the Gaussian value w² + (ħt/(2Mw))². -/
theorem general_width_formula_at_gaussian_moments (t M hb w S2 : ℝ) (ht : 0 < t) (hM : 0 < M) (hhb : 0 < hb) (hw : 0 < w)
    (eS2 : S2 = w ^ 2 + (hb * t / (2 * M * w)) ^ 2) :
    w ^ 2 + 2 * 0 * t / M + (hb / (2 * w)) ^ 2 * t ^ 2 / M ^ 2 = S2 := by
  subst eS2
  ring

/-- The general squared width sx² + 2Cv·t/M + spp²t²/M² equals (sx − spp·t/M)² + (2t/M)(sx·spp + Cv). -/
theorem general_squared_width_completed_square (t M sx spp Cv Sgen : ℝ) (ht : 0 < t) (hM : 0 < M) (hsx : 0 < sx) (hspp : 0 < spp)
    (eSgen : Sgen = sx ^ 2 + 2 * Cv * t / M + spp ^ 2 * t ^ 2 / M ^ 2) :
    Sgen = (sx - spp * t / M) ^ 2 + 2 * t / M * (sx * spp + Cv) := by
  subst eSgen
  ring

/-- With position spread w, momentum spread ħ√(1 + kap²)/(2w) and covariance −ħ·kap/2, the general formula for the squared width gives w²[(1 − kap·tht)² + tht²]. -/
theorem general_width_formula_at_chirped_moments (t M hb w kap tht Sfoc : ℝ) (ht : 0 < t) (hM : 0 < M) (hhb : 0 < hb) (hw : 0 < w)
    (etht : tht = hb * t / (2 * M * w ^ 2))
    (eSfoc : Sfoc = w ^ 2 * ((1 - kap * tht) ^ 2 + tht ^ 2)) :
    w ^ 2 + 2 * ((-hb) * kap / 2) * t / M + (hb * √(1 + kap ^ 2) / (2 * w)) ^ 2 * t ^ 2 / M ^ 2 = Sfoc := by
  subst eSfoc etht
  field_simp
  rw [Real.sq_sqrt (by positivity)]
  ring

/-- For the choice kap = 1/tht, the chirped packet's squared width at time t equals (ħt/(2Mw))². -/
theorem chirped_squared_width_at_inverse_reduced_time_chirp (t M hb w tht : ℝ) (ht : 0 < t) (hM : 0 < M) (hhb : 0 < hb) (hw : 0 < w)
    (etht : tht = hb * t / (2 * M * w ^ 2)) :
    w ^ 2 * ((1 - 1 / tht * (hb * t / (2 * M * w ^ 2))) ^ 2 + (hb * t / (2 * M * w ^ 2)) ^ 2) = (hb * t / (2 * M * w)) ^ 2 := by
  subst etht
  field_simp
  ring

end SpreadingOfAFreeGaussianWave
